import Mathlib

/-!
# Ordering wave in a bcc copper–zinc alloy

In a disordered bcc copper–zinc alloy, atoms exchange between nearest neighbours. Site occupancies are treated as uncorrelated. The zinc current on a bond is w(1 − w)Γ/th times the drop in chemical potential, where Γ is the jump rate, w the mean zinc fraction and th the thermal energy k_BT. J1 and J2 are the pair interactions v_ZnZn + v_CuCu − 2v_CuZn for first and second neighbours.

The ordering wave (100) gives zinc occupancy w + et on cube corners and w − et on cube centres. For wave vector k and cube edge a, u is the cube root of |cos(k_x a/2) cos(k_y a/2) cos(k_z a/2)|. The lattice sum V̂(k) of the interaction times cos(k·ρ), over neighbour vectors ρ, is at least −8 J1 u³ + 12 J2 u² − 6 J2 when J1 > 0 and J2 ≥ 0.
-/

open Real

namespace OrderingWaveInABccCopper

/-- The lower bound on V̂ at a given u, minus the value −8 J1 + 6 J2 at the ordering wave, equals (1 − u) times 8 J1 (1 + u + u²) − 12 J2 (1 + u). -/
theorem interaction_bound_sub_ordering_value_factorization (J1 J2 u : ℝ) (hu : 0 < u) :
    (-8) * J1 * u ^ 3 + 12 * J2 * u ^ 2 - 6 * J2 - ((-8) * J1 + 6 * J2) = (1 - u) * (8 * J1 * (1 + u + u ^ 2) - 12 * J2 * (1 + u)) := by
  ring

/-- The time derivative of the ordering amplitude et, in units of Γ, follows from the chemical potentials of the two sublattices. Its derivative with respect to et at et = 0, the linear growth rate, is −16 [1 + w(1 − w)(−8 J1 + 6 J2)/th]. -/
theorem ordering_wave_linear_growth_rate (J1 J2 w th : ℝ) (hw : 0 < w) (hth : 0 < th) (hne : 1 - w + 0 ≠ 0) (hne1 : 1 - w - 0 ≠ 0) :
    deriv (fun et ↦ 8 * w * (1 - w) / th * (8 * J1 * (w + et) + 6 * J2 * (w - et) + th * log ((w - et) / (1 - w + et)) - (8 * J1 * (w - et) + 6 * J2 * (w + et) + th * log ((w + et) / (1 - w - et))))) 0 = (-16) * (1 + w * (1 - w) * ((-8) * J1 + 6 * J2) / th) := by
  have hder : HasDerivAt (fun et ↦ 8 * w * (1 - w) / th * (8 * J1 * (w + et) + 6 * J2 * (w - et) + th * log ((w - et) / (1 - w + et)) - (8 * J1 * (w - et) + 6 * J2 * (w + et) + th * log ((w + et) / (1 - w - et))))) _ 0 :=
    ((((((hasDerivAt_id' _).const_add w).const_mul (8 * J1)).fun_add (((hasDerivAt_id' _).const_sub w).const_mul (6 * J2))).fun_add (((((hasDerivAt_id' _).const_sub w).fun_div ((hasDerivAt_id' _).const_add (1 - w)) (by positivity)).log (by positivity)).const_mul th)).fun_sub (((((hasDerivAt_id' _).const_sub w).const_mul (8 * J1)).fun_add (((hasDerivAt_id' _).const_add w).const_mul (6 * J2))).fun_add (((((hasDerivAt_id' _).const_add w).fun_div ((hasDerivAt_id' _).const_sub (1 - w)) (by positivity)).log (by positivity)).const_mul th))).const_mul (8 * w * (1 - w) / th)
  rw [hder.deriv]
  grind

end OrderingWaveInABccCopper
